import Mathlib

/-!
# Rate equations for island nucleation on a surface with traps

Atoms land at flux Fs for time ts on a surface with trap density nts. Nothing desorbs, pairs are stable immobile islands, and traps, islands and adatoms capture free adatoms (density n1s) at the mean-field rate Ks·n1s, where Ks is capture number times diffusion coefficient. Trapped atoms escape at rate Ks·ns, with ns = site density × exp(−trap binding energy/kT).

The fractions qq, pp, xx of traps are respectively empty, singly filled and island-bearing; yy counts terrace islands per trap. Further, Aa = n1s/ns, A0s = Fs/(Ks·ns·nts), aa = Aa/A0s, epss = A0s·ns/nts, and fA is the stationary value of the occupancy pp/(pp+qq).

The dose is Fs·ts/nts; sd counts captures per trap and equals the dose when epss→0 and A0s→∞. In that limit p0 and x0 are the Poisson values of pp and xx; qv is the coefficient of 1/A0s in qq at fixed sd.
-/

open Real

namespace RateEquationsForIslandNucleationOn

/-- The quotient-rule expression for the rate of change of the occupancy f = pp/(pp+qq), in units of Ks·ns, equals Aa·(1 − f)² − f. -/
theorem occupancy_rate_in_terms_of_occupancy (Aa qq pp : ℝ) (hAa : 0 < Aa) (hqq : 0 < qq) (hpp : 0 < pp) :
    ((Aa * (qq - pp) - pp) * (pp + qq) + Aa * pp ^ 2) / (pp + qq) ^ 2 = Aa * (1 - pp / (pp + qq)) ^ 2 - pp / (pp + qq) := by
  field_simp
  ring

/-- For positive Aa, the occupancy fA = (1 + 2·Aa − √(1 + 4·Aa))/(2·Aa) satisfies the stationarity condition Aa·(1 − fA)² = fA. -/
theorem stationary_occupancy_solves_balance (Aa fA : ℝ) (hAa : 0 < Aa) (efA : fA = (1 + 2 * Aa - √(1 + 4 * Aa)) / (2 * Aa)) :
    Aa * (1 - fA) ^ 2 = fA := by
  subst efA
  grind

/-- The net rate of change of the singly filled fraction through capture and release, taken per unit dose, equals aa·(1 − xx − 2·pp) − pp/A0s. -/
theorem singly_filled_trap_rate_per_dose (aa Fs Ks ns nts pp xx A0s n1s : ℝ) (haa : 0 < aa) (hFs : 0 < Fs) (hKs : 0 < Ks)
    (hns : 0 < ns) (hnts : 0 < nts) (hpp : 0 < pp) (hxx : 0 < xx)
    (eA0s : A0s = Fs / (Ks * ns * nts)) (en1s : n1s = aa * A0s * ns) :
    nts / Fs * Ks * (n1s * (1 - xx - 2 * pp) - ns * pp) = aa * (1 - xx - 2 * pp) - pp / A0s := by
  subst en1s eA0s
  field_simp

/-- The rate Ks·n1s·pp at which the fraction of traps carrying an island grows, taken per unit dose, equals aa·pp. -/
theorem trap_island_rate_per_dose (aa Fs Ks ns nts pp A0s n1s : ℝ) (haa : 0 < aa) (hFs : 0 < Fs) (hKs : 0 < Ks)
    (hns : 0 < ns) (hnts : 0 < nts) (hpp : 0 < pp) (eA0s : A0s = Fs / (Ks * ns * nts))
    (en1s : n1s = aa * A0s * ns) :
    nts / Fs * Ks * n1s * pp = aa * pp := by
  subst en1s eA0s
  field_simp

/-- The terrace pairing rate Ks·n1s² divided by the flux, which is the number of terrace islands formed per trap and unit dose, equals epss·aa². -/
theorem terrace_island_rate_per_dose (aa Fs Ks ns nts A0s epss n1s : ℝ) (haa : 0 < aa) (hFs : 0 < Fs) (hKs : 0 < Ks)
    (hns : 0 < ns) (hnts : 0 < nts) (eA0s : A0s = Fs / (Ks * ns * nts))
    (eepss : epss = ns / nts * A0s) (en1s : n1s = aa * A0s * ns) :
    Ks * n1s ^ 2 / Fs = epss * aa ^ 2 := by
  subst en1s eepss eA0s
  field_simp

/-- The number of free adatoms per trap, n1s/nts, equals epss·aa. -/
theorem free_adatoms_per_trap (aa Fs Ks ns nts A0s epss n1s : ℝ) (haa : 0 < aa) (hFs : 0 < Fs) (hKs : 0 < Ks)
    (hns : 0 < ns) (hnts : 0 < nts) (eA0s : A0s = Fs / (Ks * ns * nts))
    (eepss : epss = ns / nts * A0s) (en1s : n1s = aa * A0s * ns) :
    n1s / nts = epss * aa := by
  subst en1s eepss eA0s
  ring

/-- The net rate of change of the free adatom density through deposition, capture, pairing and release, divided by the flux, equals 1 − aa·(1 + yy + 2·epss·aa) + pp/A0s. -/
theorem adatom_balance_in_dimensionless_form (aa Fs Ks ns nts pp yy A0s epss n1s : ℝ) (haa : 0 < aa) (hFs : 0 < Fs) (hKs : 0 < Ks)
    (hns : 0 < ns) (hnts : 0 < nts) (hpp : 0 < pp) (hyy : 0 < yy)
    (eA0s : A0s = Fs / (Ks * ns * nts)) (eepss : epss = ns / nts * A0s)
    (en1s : n1s = aa * A0s * ns) :
    (Fs - Ks * (n1s * nts * (1 + yy) + 2 * n1s ^ 2 - ns * nts * pp)) / Fs = 1 - aa * (1 + yy + 2 * epss * aa) + pp / A0s := by
  subst en1s eepss eA0s
  field_simp
  ring

/-- The hot-side parameter, A0s times the dose, equals Fs²·ts/(Ks·ns·nts²). -/
theorem hot_side_parameter_in_physical_quantities (Fs Ks ns nts ts A0s : ℝ) (hFs : 0 < Fs) (hKs : 0 < Ks) (hns : 0 < ns) (hnts : 0 < nts)
    (hts : 0 < ts) (eA0s : A0s = Fs / (Ks * ns * nts)) :
    A0s * Fs * ts / nts = Fs ^ 2 * ts / (Ks * ns * nts ^ 2) := by
  subst eA0s
  ring

/-- The cold-side parameter, epss times the dose, equals Fs²·ts/(Ks·nts³), in which ns does not appear. -/
theorem cold_side_parameter_in_physical_quantities (Fs Ks ns nts ts A0s epss : ℝ) (hFs : 0 < Fs) (hKs : 0 < Ks) (hns : 0 < ns)
    (hnts : 0 < nts) (hts : 0 < ts) (eA0s : A0s = Fs / (Ks * ns * nts))
    (eepss : epss = ns / nts * A0s) :
    epss * Fs * ts / nts = Fs ^ 2 * ts / (Ks * nts ^ 3) := by
  subst eepss eA0s
  field_simp

/-- With x0 = 1 − (1 + sd)·exp(−sd), the Poisson fraction p0 = sd·exp(−sd) of singly filled traps satisfies the rate equation without release, dp0/dsd = 1 − x0 − 2·p0. -/
theorem poisson_single_filling_solves_rate_equation (sd p0 x0 : ℝ) (hsd : 0 < sd) (ep0 : p0 = sd * exp (-sd))
    (ex0 : x0 = 1 - (1 + sd) * exp (-sd)) :
    deriv (fun sd ↦ sd * exp (-sd)) sd = 1 - x0 - 2 * p0 := by
  subst ex0 ep0
  have hder : HasDerivAt (fun sd ↦ sd * exp (-sd)) _ sd :=
    (hasDerivAt_id' _).fun_mul (hasDerivAt_id' _).fun_neg.exp
  rw [hder.deriv]
  ring

/-- The coefficient qv = sd²·exp(−sd)/2 of the release correction to the empty fraction satisfies the first-order equation dqv/dsd = −qv + p0, where p0 = sd·exp(−sd). -/
theorem empty_trap_release_correction_solves_first_order_equation (sd p0 qv : ℝ) (hsd : 0 < sd) (ep0 : p0 = sd * exp (-sd))
    (eqv : qv = sd ^ 2 * exp (-sd) / 2) :
    deriv (fun sd ↦ sd ^ 2 * exp (-sd) / 2) sd = (-qv) + p0 := by
  subst eqv ep0
  have hder : HasDerivAt (fun sd ↦ sd ^ 2 * exp (-sd) / 2) _ sd :=
    (((hasDerivAt_id' _).fun_pow 2).fun_mul (hasDerivAt_id' _).fun_neg.exp).div_const 2
  rw [hder.deriv]
  ring

/-- The expression 3·nts³ times A0s times the dose, which is the cube of the leading island density on the hot side, equals 3·Fs²·ts·nts/(Ks·ns). -/
theorem hot_side_island_density_cubed_in_physical_quantities (Fs Ks ns nts ts A0s : ℝ) (hFs : 0 < Fs) (hKs : 0 < Ks) (hns : 0 < ns) (hnts : 0 < nts)
    (hts : 0 < ts) (eA0s : A0s = Fs / (Ks * ns * nts)) :
    nts ^ 3 * 3 * A0s * Fs * ts / nts = 3 * Fs ^ 2 * ts * nts / (Ks * ns) := by
  subst eA0s
  field_simp

end RateEquationsForIslandNucleationOn
